import Mathlib

/-!
# Round-trip phase and Fourier peak width of a dispersive film

A uniform transparent film of thickness dd is observed at normal incidence. Its index is n = Aa + Bb·sg², where sg is the vacuum wavenumber 1/λ and Aa, Bb are positive constants. Its group index is N = n + sg·dn/dsg = Aa + 3·Bb·sg². Without constant reflection phases, the round-trip fringe has phase φ = 4π·dd·sg·n.

The fringe's envelope is a Gaussian in wavenumber with standard deviation ss, small compared with the centre wavenumber. The symbol cc is |d²φ/dsg²| = 4π·dd·|dN/dsg| at the band centre, and q = cc·ss² is dimensionless. With the phase kept to second order, the magnitude of the isolated Fourier peak is a Gaussian in optical path with standard deviation W = √(1 + q²)/(2π·ss). This expression for W is taken as given.
-/

open Real

namespace RoundTripPhaseAndFourierPeak

/-- For the index Aa + Bb·sg², the derivative of the round-trip phase with respect to wavenumber is 2π times the group path 2·dd·N, where N = Aa + 3·Bb·sg². -/
theorem phase_slope_eq_two_pi_mul_group_path (sg Aa Bb dd : ℝ) (hsg : 0 < sg) (hAa : 0 < Aa) (hBb : 0 < Bb) (hdd : 0 < dd) :
    deriv (fun sg ↦ 4 * π * dd * sg * (Aa + Bb * sg ^ 2)) sg = 2 * π * 2 * dd * (Aa + 3 * Bb * sg ^ 2) := by
  have hder : HasDerivAt (fun sg ↦ 4 * π * dd * sg * (Aa + Bb * sg ^ 2)) _ sg :=
    ((hasDerivAt_id' _).const_mul (4 * π * dd)).fun_mul ((((hasDerivAt_id' _).fun_pow 2).const_mul Bb).const_add Aa)
  rw [hder.deriv]
  ring

/-- The derivative of the group index Aa + 3·Bb·sg² with respect to wavenumber is 6·Bb·sg. -/
theorem group_index_slope (sg Aa Bb : ℝ) (hsg : 0 < sg) (hAa : 0 < Aa) (hBb : 0 < Bb) :
    deriv (fun sg ↦ Aa + 3 * Bb * sg ^ 2) sg = 6 * Bb * sg := by
  have hder : HasDerivAt (fun sg ↦ Aa + 3 * Bb * sg ^ 2) _ sg :=
    (((hasDerivAt_id' _).fun_pow 2).const_mul (3 * Bb)).const_add Aa
  rw [hder.deriv]
  ring

/-- With q = cc·ss², the squared peak width (1 + q²)/(2π·ss)² equals cc·(q + 1/q)/(4π²). -/
theorem peak_width_sq_in_terms_of_q_add_inv_q (ss cc : ℝ) (hss : 0 < ss) (hcc : 0 < cc) :
    (1 + cc ^ 2 * ss ^ 4) / (2 * π * ss) ^ 2 = cc * (cc * ss ^ 2 + 1 / (cc * ss ^ 2)) / (4 * π ^ 2) := by
  field_simp
  ring

end RoundTripPhaseAndFourierPeak
